import Mathlib

/-!
# Cranking moment of inertia of fermions in a deformed harmonic trap

Non-interacting fermions at zero temperature fill a harmonic trap turning slowly about its x axis with angular velocity Om; the resting ground state is non-degenerate. Units have ħ = 1. The angular trap frequencies are a = ω_y and b = ω_z. An orbital has quantum numbers p = n_y, q = n_z; sy and sz sum n_y+½ and n_z+½ over all atoms. The cranking moment of inertia Jf is the Inglis sum: twice the squared matrix elements of the angular momentum L_x divided by the transition energies, summed over atoms and transitions. Pauli-blocked transitions cancel in pairs and may be included. Jr and Ji are the rigid-body and irrotational moments, and k is the strength of a velocity field k∇(yz) imprinted on the resting ground state. The matrix elements and the expressions for energy and moments are taken as given.
-/

open Real

namespace CrankingMomentOfInertiaOfFermions

/-- For a ≠ b, the four transitions of one atom from the orbital (p, q) contribute to the Inglis sum a pair term proportional to (p + ½) + (q + ½) and an exchange term proportional to (q + ½) − (p + ½). -/
theorem inglis_terms_of_one_atom_combine (a b p q : ℝ) (ha : 0 < a) (hb : 0 < b) (hp : 0 < p) (hq : 0 < q) (hne : a - b ≠ 0) :
    2 / (4 * a * b) * ((a + b) ^ 2 * ((p + 1) * q - p * (q + 1)) / (a - b) + (a - b) ^ 2 * ((p + 1) * (q + 1) - p * q) / (a + b)) = ((a - b) ^ 2 * (p + 1 / 2 + (q + 1 / 2)) / (a + b) + (a + b) ^ 2 * (q + 1 / 2 - (p + 1 / 2)) / (a - b)) / (2 * a * b) := by
  ring

/-- The rotating-frame energy change k²·Jr/2 − Om·k·(sy/a − sz/b) due to the imprinted flow equals Jr/2 times the square of k − Om·(sy/a − sz/b)/Jr, minus Om²·Ji/2. Here Jr = sy/a + sz/b and Ji = (sy/a − sz/b)²/Jr. -/
theorem irrotational_flow_energy_completed_square (a b Om sy sz k Jr Ji : ℝ) (ha : 0 < a) (hb : 0 < b) (hOm : 0 < Om) (hsy : 0 < sy)
    (hsz : 0 < sz) (hk : 0 < k) (eJr : Jr = sy / a + sz / b)
    (eJi : Ji = (sy / a - sz / b) ^ 2 / Jr) :
    k ^ 2 * Jr / 2 - Om * k * (sy / a - sz / b) = Jr * (k - Om * (sy / a - sz / b) / Jr) ^ 2 / 2 - Om ^ 2 * Ji / 2 := by
  subst eJi eJr
  field_simp
  ring

/-- For a ≠ b, the cranking moment, given as the sum of its pair and exchange terms, equals [(a² + 3b²)·sz/b − (3a² + b²)·sy/a]/(a² − b²). -/
theorem cranking_moment_collected_by_sy_and_sz (a b sy sz Jf : ℝ) (ha : 0 < a) (hb : 0 < b) (hsy : 0 < sy) (hsz : 0 < sz)
    (hne : a - b ≠ 0) (hne1 : a ^ 2 - b ^ 2 ≠ 0)
    (eJf : Jf = ((a - b) ^ 2 * (sy + sz) / (a + b) + (a + b) ^ 2 * (sz - sy) / (a - b)) / (2 * a * b)) :
    Jf = ((a ^ 2 + 3 * b ^ 2) * sz / b - (3 * a ^ 2 + b ^ 2) * sy / a) / (a ^ 2 - b ^ 2) := by
  subst eJf
  field_simp
  ring

/-- For a ≠ b, the cranking moment minus the rigid-body moment equals 4(b·sz − a·sy)/(a² − b²). -/
theorem cranking_minus_rigid_moment (a b sy sz Jf Jr : ℝ) (ha : 0 < a) (hb : 0 < b) (hsy : 0 < sy) (hsz : 0 < sz)
    (hne : a - b ≠ 0) (hne1 : a ^ 2 - b ^ 2 ≠ 0)
    (eJf : Jf = ((a - b) ^ 2 * (sy + sz) / (a + b) + (a + b) ^ 2 * (sz - sy) / (a - b)) / (2 * a * b))
    (eJr : Jr = sy / a + sz / b) :
    Jf - Jr = 4 * (b * sz - a * sy) / (a ^ 2 - b ^ 2) := by
  subst eJr eJf
  field_simp
  ring

/-- For sz = sy and a ≠ b, the ratio of the cranking moment to the rigid-body moment is ((a − b)/(a + b))². -/
theorem cranking_to_rigid_ratio_for_equal_sums (a b sy : ℝ) (ha : 0 < a) (hb : 0 < b) (hsy : 0 < sy) (hne : a - b ≠ 0) :
    ((a - b) ^ 2 * (sy + sy) / (a + b) + (a + b) ^ 2 * (sy - sy) / (a - b)) / (2 * a * b) / (sy / a + sy / b) = ((a - b) / (a + b)) ^ 2 := by
  field_simp
  ring

end CrankingMomentOfInertiaOfFermions
